import Mathlib

/-!
# Angular factor of the level shifts in a deformed hard-wall sphere

A particle is confined by a hard spherical wall of radius R, deformed to r = R[1 + ε P₂(cos θ)], with P₂(t) = (3t² − 1)/2. To first order in ε, a state of energy E with orbital quantum number l and magnetic quantum number m shifts by −2Eε⟨P₂⟩, the mean being taken in the spherical harmonic Y(l,m). The theorems cover the algebra of this angular factor, treating l and m as real numbers with l > 0 and nonzero denominators.

The symbol cos2 is the mean ⟨cos²θ⟩. The premise cos2 = a(l+1,m)² + a(l,m)², with a(l,m)² = (l² − m²)/(4l² − 1), comes from the recurrence cos θ Y(l,m) = a(l+1,m) Y(l+1,m) + a(l,m) Y(l−1,m) and orthonormality. The symbol Alm stands for the expression [l(l+1) − 3m²]/[(2l − 1)(2l + 3)].
-/

open Real

namespace AngularFactorOfTheLevelShifts

/-- If the mean of cos²θ is the sum of the squared recurrence coefficients a(l+1,m)² + a(l,m)², it equals [2l(l+1) − 1 − 2m²]/[(2l − 1)(2l + 3)]. -/
theorem mean_cos_sq_closed_form (l m cos2 : ℝ) (hl : 0 < l) (hne : 4 * (l + 1) ^ 2 - 1 ≠ 0) (hne1 : 4 * l ^ 2 - 1 ≠ 0)
    (hne2 : (2 * l - 1) * (2 * l + 3) ≠ 0)
    (ecos2 : cos2 = ((l + 1) ^ 2 - m ^ 2) / (4 * (l + 1) ^ 2 - 1) + (l ^ 2 - m ^ 2) / (4 * l ^ 2 - 1)) :
    cos2 = (2 * l * (l + 1) - 1 - 2 * m ^ 2) / ((2 * l - 1) * (2 * l + 3)) := by
  subst ecos2
  grind

/-- If the mean of cos²θ is a(l+1,m)² + a(l,m)², then the mean of P₂, (3⟨cos²θ⟩ − 1)/2, equals [l(l+1) − 3m²]/[(2l − 1)(2l + 3)]. -/
theorem mean_p2_closed_form (l m Alm cos2 : ℝ) (hl : 0 < l) (hne : (2 * l - 1) * (2 * l + 3) ≠ 0)
    (hne1 : 4 * (l + 1) ^ 2 - 1 ≠ 0) (hne2 : 4 * l ^ 2 - 1 ≠ 0)
    (eAlm : Alm = (l * (l + 1) - 3 * m ^ 2) / ((2 * l - 1) * (2 * l + 3)))
    (ecos2 : cos2 = ((l + 1) ^ 2 - m ^ 2) / (4 * (l + 1) ^ 2 - 1) + (l ^ 2 - m ^ 2) / (4 * l ^ 2 - 1)) :
    (3 * cos2 - 1) / 2 = Alm := by
  subst ecos2 eAlm
  grind

/-- At m = l, the angular factor [l(l+1) − 3m²]/[(2l − 1)(2l + 3)] reduces to −l/(2l + 3). -/
theorem angular_factor_at_m_eq_l (l : ℝ) (hl : 0 < l) (hne : (2 * l - 1) * (2 * l + 3) ≠ 0) :
    (l * (l + 1) - 3 * l ^ 2) / ((2 * l - 1) * (2 * l + 3)) = (-l) / (2 * l + 3) := by
  grind

end AngularFactorOfTheLevelShifts
